import Mathlib

/-!
# Drainage of a liquid film on a vertical plate

A flat vertical plate, lifted out of a bath, carries a thin film of a Newtonian, incompressible liquid that drains under gravity. The liquid wets the plate completely and does not slip on it, and the gas exerts no shear. Inertia and surface tension are neglected. The film starts with uniform thickness, and no liquid enters at the upper edge. The time considered is late enough for the initial thickness to have drained off the whole height.

Here visc is the dynamic viscosity, rho the density, grav the acceleration of gravity, t the drainage time, z the depth below the upper edge, L the height of the plate, y the distance from the plate into the liquid, and hh the film thickness at a given depth and time.
-/

open Real

namespace DrainageOfALiquidFilmOn

/-- The velocity profile rho * grav / visc * (hh * y - y ^ 2 / 2) has zero derivative with respect to y at the film surface y = hh. -/
theorem velocity_gradient_zero_at_film_surface (hh visc rho grav : ℝ) (hhh : 0 < hh) (hvisc : 0 < visc) (hrho : 0 < rho)
    (hgrav : 0 < grav) :
    deriv (fun y ↦ rho * grav / visc * (hh * y - y ^ 2 / 2)) hh = 0 := by
  have hder : HasDerivAt (fun y ↦ rho * grav / visc * (hh * y - y ^ 2 / 2)) _ hh :=
    (((hasDerivAt_id' _).const_mul hh).fun_sub (((hasDerivAt_id' _).fun_pow 2).div_const 2)).const_mul (rho * grav / visc)
  rw [hder.deriv]
  ring

/-- For the film thickness √(visc * z / (rho * grav * t)), the time derivative of the thickness and the derivative with respect to z of the volume flux per unit width add up to zero. The flux is rho * grav / (3 * visc) times the cube of the thickness. -/
theorem sqrt_profile_satisfies_volume_conservation (z t visc rho grav : ℝ) (hz : 0 < z) (ht : 0 < t) (hvisc : 0 < visc) (hrho : 0 < rho)
    (hgrav : 0 < grav) :
    deriv (fun t ↦ √(visc * z / (rho * grav * t))) t + deriv (fun z ↦ rho * grav * (√(visc * z / (rho * grav * t))) ^ 3 / (3 * visc)) z = 0 := by
  have hder1 : HasDerivAt (fun t ↦ √(visc * z / (rho * grav * t))) _ t :=
    ((hasDerivAt_const _ (visc * z)).fun_div ((hasDerivAt_id' _).const_mul (rho * grav)) (by positivity)).sqrt (by positivity)
  have hder2 : HasDerivAt (fun z ↦ rho * grav * (√(visc * z / (rho * grav * t))) ^ 3 / (3 * visc)) _ z :=
    ((((((hasDerivAt_id' _).const_mul visc).div_const (rho * grav * t)).sqrt (by positivity)).fun_pow 3).const_mul (rho * grav)).div_const (3 * visc)
  rw [hder1.deriv, hder2.deriv]
  grind

/-- The film volume per unit width on one face, 2 / 3 * L * √(visc * L / (rho * grav * t)), decreases in time at a rate equal to the volume flux per unit width at the lower edge. -/
theorem film_volume_loss_rate_eq_outflow_at_lower_edge (t visc rho grav L : ℝ) (ht : 0 < t) (hvisc : 0 < visc) (hrho : 0 < rho)
    (hgrav : 0 < grav) (hL : 0 < L) :
    deriv (fun t ↦ 2 / 3 * L * √(visc * L / (rho * grav * t))) t = -(rho * grav * (√(visc * L / (rho * grav * t))) ^ 3 / (3 * visc)) := by
  have hder : HasDerivAt (fun t ↦ 2 / 3 * L * √(visc * L / (rho * grav * t))) _ t :=
    (((hasDerivAt_const _ (visc * L)).fun_div ((hasDerivAt_id' _).const_mul (rho * grav)) (by positivity)).sqrt (by positivity)).const_mul (2 / 3 * L)
  rw [hder.deriv]
  grind

end DrainageOfALiquidFilmOn
